import Mathlib

/-!
# Charging a Lithium–Sulfur Cell with a Polysulfide Shuttle: Charge and Heat Balance

A lithium–sulfur cell is charged at constant current I on its upper voltage plateau, of capacity Q₀ and voltage V. It starts with no sulfur in the charged state and at the ambient temperature Tₐ. A first-order shuttle reaction discharges the charged sulfur internally, with rate constant kₐ at Tₐ and activation energy Eₐ, and releases heat. The cell has heat capacity C and heat-loss conductance G; k_B is the Boltzmann constant.

At time t, u = It/Q₀ is the charge supplied relative to the capacity. The shuttle factor is p = kₐQ₀/I. The heating parameters are b = IEₐV/(Gk_BTₐ²) and l = IC/(GQ₀), and thp = Eₐ(T − Tₐ)/(k_BTₐ²) is the scaled temperature rise for a weak shuttle, where the charged fraction of the sulfur is approximated by u.
-/

open Real

namespace ChargingALithiumSulfurCellWith

/-- The charged fraction s = (1 − exp(−pu))/p satisfies the charge balance at constant temperature, ds/du = 1 − ps. -/
theorem charged_fraction_satisfies_isothermal_charge_balance (u p : ℝ) (hu : 0 < u) (hp : 0 < p) :
    deriv (fun u ↦ (1 - exp ((-p) * u)) / p) u = 1 - p * (1 - exp ((-p) * u)) / p := by
  have hder : HasDerivAt (fun u ↦ (1 - exp ((-p) * u)) / p) _ u :=
    (((hasDerivAt_id' _).const_mul (-p)).exp.const_sub 1).div_const p
  rw [hder.deriv]
  field_simp
  ring

/-- The scaled temperature rise thp = bp(u − l(1 − exp(−u/l))) satisfies the heat balance for a weak shuttle, l · d(thp)/du + thp = bpu. -/
theorem temperature_rise_satisfies_weak_shuttle_heat_balance (u p b l thp : ℝ) (hu : 0 < u) (hp : 0 < p) (hb : 0 < b) (hl : 0 < l)
    (ethp : thp = b * p * (u - l * (1 - exp ((-u) / l)))) :
    l * deriv (fun u ↦ b * p * (u - l * (1 - exp ((-u) / l)))) u + thp = b * p * u := by
  subst ethp
  have hder : HasDerivAt (fun u ↦ b * p * (u - l * (1 - exp ((-u) / l)))) _ u :=
    ((hasDerivAt_id' _).fun_sub ((((hasDerivAt_id' _).fun_neg.div_const l).exp.const_sub 1).const_mul l)).const_mul (b * p)
  rw [hder.deriv]
  field_simp
  ring

end ChargingALithiumSulfurCellWith
